import Mathlib

/-!
# First-order ellipsometry of an ultrathin uniaxial layer

A plane wave falls from an ambient onto a substrate coated with a layer much thinner than the wavelength. The layer is uniaxial with its optic axis along the surface normal, and all media are non-magnetic. To first order in thickness, the change of ln(r_p/r_s), the logarithm of the ratio of the p and s reflection coefficients, is an integral over the layer.

The relative permittivities are ga for the ambient, gs for the isotropic substrate, and go (in the plane) and ge (along the normal) for the layer at a given depth. The symbol s2v is the square of the wave number along the surface divided by ω/c, so s2v = ga·sin²θ for angle of incidence θ. All these quantities are taken as real and positive, which means a substrate without absorption.
-/

open Real

namespace FirstOrderEllipsometryOfAnUltrathin

/-- For p polarization, let v be the normal wave number divided by ω/c and by the permittivity of the medium. The difference of v² between ambient and substrate equals (gs − ga)·(ga·gs − s2v·(ga + gs)) / (ga²·gs²). -/
theorem p_wave_ratio_sq_difference_factored (ga gs s2v : ℝ) (hga : 0 < ga) (hgs : 0 < gs) (hs2v : 0 < s2v) :
    (ga - s2v) / ga ^ 2 - (gs - s2v) / gs ^ 2 = (gs - ga) * (ga * gs - s2v * (ga + gs)) / (ga ^ 2 * gs ^ 2) := by
  field_simp
  ring

/-- Over a common denominator, the p integrand minus the s integrand of the first-order change has a numerator equal to −s2v·gs times the single layer expression go + ga·gs/ge − ga − gs. -/
theorem p_minus_s_integrand_numerator_factored (ga gs go ge s2v : ℝ) (hga : 0 < ga) (hgs : 0 < gs) (hgo : 0 < go) (hge : 0 < ge)
    (hs2v : 0 < s2v) :
    ga * (gs ^ 2 * (1 - s2v / ge) - go * (gs - s2v)) - (gs - go) * (ga * gs - s2v * (ga + gs)) = (-s2v) * gs * (go + ga * gs / ge - ga - gs) := by
  ring

end FirstOrderEllipsometryOfAnUltrathin
